import Mathlib

/-!
# Relaxation and dephasing of a Si/SiGe charge qubit with a resistive gate

An electron in a Si/SiGe double quantum dot (σz = +1 left, −1 right) has Hamiltonian ħ(εσz+Δσx)/2 and couples weakly to a resistive gate's thermal noise at temperature T. The Bloch equations (Born, Markov and secular approximations) are taken as given.

w is ħω/(k_BT) for angular noise frequency ω. th is the mixing angle θ, with tanθ = Δ/ε (tunnel frequency over detuning). τx, τy, τz are Pauli matrices in the energy eigenbasis, so σz = cosθ·τz − sinθ·τx. gd, gu and gp are the downward, upward and pure dephasing rates; gd+gu is 1/T₁ and gtwo is 1/T₂. wq is the angular precession frequency, including the bath-induced shift. mxt, myt, mzt are ⟨τx⟩, ⟨τy⟩, ⟨τz⟩ at time t for an electron starting in the left dot; meq is the stationary value of ⟨τz⟩.
-/

open Real

namespace RelaxationAndDephasingOfASi

/-- For w > 0, the thermal factor w/(1 − exp(−w)) of the noise spectrum, evaluated at −w, equals w times the Bose occupation 1/(exp(w) − 1). -/
theorem thermal_factor_at_negative_frequency (w : ℝ) (hw : 0 < w) (hne : 1 - exp w ≠ 0) (hne1 : exp w - 1 ≠ 0) :
    (-w) / (1 - exp w) = w / (exp w - 1) := by
  field_simp
  ring

/-- The component mzt = meq + (cos θ − meq)·exp(−(gd + gu)t), with meq = −(gd − gu)/(gd + gu), satisfies the Bloch equation d(mzt)/dt = −(gd + gu)·mzt − (gd − gu). -/
theorem mz_solves_longitudinal_bloch_equation (th gd gu t meq mzt : ℝ) (hth : 0 < th) (hgd : 0 < gd) (hgu : 0 < gu) (ht : 0 < t)
    (emeq : meq = (-(gd - gu)) / (gd + gu))
    (emzt : mzt = meq + (cos th - meq) * exp ((-(gd + gu)) * t)) :
    deriv (fun t ↦ (-(gd - gu)) / (gd + gu) + (cos th - (-(gd - gu)) / (gd + gu)) * exp ((-(gd + gu)) * t)) t = (-(gd + gu)) * mzt - (gd - gu) := by
  subst emzt emeq
  have hder : HasDerivAt (fun t ↦ (-(gd - gu)) / (gd + gu) + (cos th - (-(gd - gu)) / (gd + gu)) * exp ((-(gd + gu)) * t)) _ t :=
    (((hasDerivAt_id' _).const_mul (-(gd + gu))).exp.const_mul (cos th - (-(gd - gu)) / (gd + gu))).const_add ((-(gd - gu)) / (gd + gu))
  rw [hder.deriv]
  field_simp
  ring

/-- The damped precession mxt = −sin θ·exp(−gtwo·t)·cos(wq·t), myt = −sin θ·exp(−gtwo·t)·sin(wq·t), with gtwo = (gd + gu)/2 + gp, satisfies the Bloch equation d(mxt)/dt = −wq·myt − gtwo·mxt. -/
theorem mx_solves_transverse_bloch_equation (th gd gu gp wq t gtwo mxt myt : ℝ) (hth : 0 < th) (hgd : 0 < gd) (hgu : 0 < gu)
    (hgp : 0 < gp) (hwq : 0 < wq) (ht : 0 < t) (egtwo : gtwo = (gd + gu) / 2 + gp)
    (emxt : mxt = (-sin th) * exp ((-gtwo) * t) * cos (wq * t))
    (emyt : myt = (-sin th) * exp ((-gtwo) * t) * sin (wq * t)) :
    deriv (fun t ↦ (-sin th) * exp ((-((gd + gu) / 2 + gp)) * t) * cos (wq * t)) t = (-wq) * myt - gtwo * mxt := by
  subst emyt emxt egtwo
  have hder : HasDerivAt (fun t ↦ (-sin th) * exp ((-((gd + gu) / 2 + gp)) * t) * cos (wq * t)) _ t :=
    (((hasDerivAt_id' _).const_mul (-((gd + gu) / 2 + gp))).exp.const_mul (-sin th)).fun_mul ((hasDerivAt_id' _).const_mul wq).cos
  rw [hder.deriv]
  ring

/-- The damped precession of mxt and myt, with angular frequency wq and decay rate gtwo = (gd + gu)/2 + gp, satisfies the Bloch equation d(myt)/dt = wq·mxt − gtwo·myt. -/
theorem my_solves_transverse_bloch_equation (th gd gu gp wq t gtwo mxt myt : ℝ) (hth : 0 < th) (hgd : 0 < gd) (hgu : 0 < gu)
    (hgp : 0 < gp) (hwq : 0 < wq) (ht : 0 < t) (egtwo : gtwo = (gd + gu) / 2 + gp)
    (emxt : mxt = (-sin th) * exp ((-gtwo) * t) * cos (wq * t))
    (emyt : myt = (-sin th) * exp ((-gtwo) * t) * sin (wq * t)) :
    deriv (fun t ↦ (-sin th) * exp ((-((gd + gu) / 2 + gp)) * t) * sin (wq * t)) t = wq * mxt - gtwo * myt := by
  subst emyt emxt egtwo
  have hder : HasDerivAt (fun t ↦ (-sin th) * exp ((-((gd + gu) / 2 + gp)) * t) * sin (wq * t)) _ t :=
    (((hasDerivAt_id' _).const_mul (-((gd + gu) / 2 + gp))).exp.const_mul (-sin th)).fun_mul ((hasDerivAt_id' _).const_mul wq).sin
  rw [hder.deriv]
  ring

/-- The charge polarization ⟨σz⟩ = cos θ·mzt − sin θ·mxt is the sum of the constant cos θ·meq, a term (cos²θ − cos θ·meq)·exp(−(gd + gu)t) and a damped oscillation sin²θ·exp(−gtwo·t)·cos(wq·t). -/
theorem charge_polarization_from_left_dot (th gd gu gp wq t gtwo meq mxt mzt : ℝ) (hth : 0 < th) (hgd : 0 < gd) (hgu : 0 < gu)
    (hgp : 0 < gp) (hwq : 0 < wq) (ht : 0 < t) (egtwo : gtwo = (gd + gu) / 2 + gp)
    (emeq : meq = (-(gd - gu)) / (gd + gu))
    (emxt : mxt = (-sin th) * exp ((-gtwo) * t) * cos (wq * t))
    (emzt : mzt = meq + (cos th - meq) * exp ((-(gd + gu)) * t)) :
    cos th * mzt - sin th * mxt = cos th * meq + ((cos th) ^ 2 - cos th * meq) * exp ((-(gd + gu)) * t) + (sin th) ^ 2 * exp ((-gtwo) * t) * cos (wq * t) := by
  subst emzt emxt emeq egtwo
  ring

end RelaxationAndDephasingOfASi
